import Mathlib

/-!
# Photocurrent and dark-carrier slopes in an irradiated solar cell base

Electrons are the minority carriers in a uniform p-type solar cell base, in one dimension and at low injection. Particle fluence Φ creates recombination centres uniformly in depth and shortens the diffusion length from L₀ to L, with 1/L² = 1/L₀² + KΦ and a constant K.

In the first two theorems the base is semi-infinite and the photon flux is uniform in ln α for absorption coefficients α from α₁ to α₂. There A = α₁L₀ and B = α₂L₀, and the logarithm is the short-circuit current density times ln(α₂/α₁), divided by its value for complete collection. The variable x is KL₀²Φ in the first theorem and L/L₀ in the second.

In the third theorem x is the depth from the junction edge, and the base ends at x = W on a surface without recombination.
-/

open Real

namespace PhotocurrentAndDarkCarrierSlopesIn

/-- At zero fluence, the derivative of the scaled short-circuit current with respect to KL₀²Φ is −[1/(1 + A) − 1/(1 + B)]/2. -/
theorem deriv_scaled_photocurrent_at_zero_fluence (A B : ℝ) (hA : 0 < A) (hB : 0 < B) (hne : √(1 + 0) + A ≠ 0) :
    deriv (fun x ↦ log ((√(1 + x) + B) / (√(1 + x) + A))) 0 = (-(1 / (1 + A) - 1 / (1 + B))) / 2 := by
  have hder : HasDerivAt (fun x ↦ log ((√(1 + x) + B) / (√(1 + x) + A))) _ 0 :=
    (((((hasDerivAt_id' _).const_add 1).sqrt (by positivity)).add_const B).fun_div ((((hasDerivAt_id' _).const_add 1).sqrt (by positivity)).add_const A) (by positivity)).log (by positivity)
  rw [hder.deriv]
  field_simp
  ring

/-- At L/L₀ = 0, the derivative of the scaled short-circuit current with respect to L/L₀ is B − A. -/
theorem deriv_scaled_photocurrent_at_zero_diffusion_length (A B : ℝ) (hA : 0 < A) (hB : 0 < B) (hne : 1 + A * 0 ≠ 0) :
    deriv (fun x ↦ log ((1 + B * x) / (1 + A * x))) 0 = B - A := by
  have hder : HasDerivAt (fun x ↦ log ((1 + B * x) / (1 + A * x))) _ 0 :=
    ((((hasDerivAt_id' _).const_mul B).const_add 1).fun_div (((hasDerivAt_id' _).const_mul A).const_add 1) (by positivity)).log (by positivity)
  rw [hder.deriv]
  ring

/-- The dark profile cosh((W − x)/L)/cosh(W/L) of the excess electron density, relative to its value at the junction edge, has the negative slope −tanh(W/L)/L there. The theorem states this for the profile with its sign reversed, whose slope is tanh(W/L)/L. -/
theorem neg_dark_profile_slope_at_junction_edge (L W : ℝ) (hL : 0 < L) (hW : 0 < W) :
    deriv (fun x ↦ (-cosh ((W - x) / L)) / cosh (W / L)) 0 = tanh (W / L) / L := by
  have hder : HasDerivAt (fun x ↦ (-cosh ((W - x) / L)) / cosh (W / L)) _ 0 :=
    (((hasDerivAt_id' _).const_sub W).div_const L).cosh.fun_neg.div_const (cosh (W / L))
  rw [hder.deriv]
  simp only [Real.sinh_eq, Real.cosh_eq, Real.tanh_eq_sinh_div_cosh]
  field_simp
  ring

end PhotocurrentAndDarkCarrierSlopesIn
